import Mathlib

/-!
# Entropy and work balance of a one-mode solar receiver

A black source and a black receiver exchange thermal radiation through a line that carries one mode in each direction. All the source's emission into the line reaches the receiver. A reversible engine runs between the receiver and the surroundings, and the state is steady.

The absolute temperatures are z for the source, x for the receiver and w for the surroundings. Radiation at temperature T carries the power aT² and the entropy 2aT per unit time, with a = π²k_B²/(6h). All powers and entropy rates below are divided by a. The heat flow into the engine is then z² − x², and its work per unit time is (z² − x²)(1 − w/x). The available power of a radiation flow is its power minus w times its entropy rate, that is, T² − 2wT.
-/

open Real

namespace EntropyAndWorkBalanceOfA

/-- The entropy rate passed to the engine, plus that emitted by the receiver, minus that arriving from the source, equals (z − x)²/x. -/
theorem entropy_generation_eq_sq_temp_diff_div_receiver_temp (x z : ℝ) (hx : 0 < x) (hz : 0 < z) :
    (z ^ 2 - x ^ 2) / x + 2 * x - 2 * z = (z - x) ^ 2 / x := by
  field_simp
  ring

/-- The engine's power output, the destroyed power w(z − x)²/x and the available power of the receiver's emission add up to the available power of the source radiation. -/
theorem work_add_destroyed_add_emitted_eq_available (x z w : ℝ) (hx : 0 < x) (hz : 0 < z) (hw : 0 < w) :
    (z ^ 2 - x ^ 2) * (1 - w / x) + w * (z - x) ^ 2 / x + x ^ 2 - 2 * w * x = z ^ 2 - 2 * w * z := by
  field_simp
  ring

end EntropyAndWorkBalanceOfA
